import Mathlib

/-!
# Sensitivity of mean free paths to Hall coefficient and resistivity in a two-pocket metal

A cubic metal is modelled with one spherical electron pocket and one spherical hole pocket of equal radius. Both have the same relaxation time, and the magnetic field is weak. The mean free paths in the two pockets are inferred from three measured quantities, each expressed in a fixed unit: the quantum-oscillation frequency Fx, the Hall coefficient Rx and the zero-field resistivity px. The symbol us stands for (v_e − v_h)/(v_e + v_h), where v_e and v_h are the electron and hole speeds. The electron mean free path is les and the hole mean free path is lhs1, both in one common unit of length. The units are chosen so that us = −Rx·Fx^(3/2)/20, les = (1 + us)/(Fx·px) and lhs1 = (1 − us)/(Fx·px).
-/

open Real

namespace SensitivityOfMeanFreePathsTo

/-- At fixed oscillation frequency and resistivity, the relative change of the electron mean free path per relative change of the Hall coefficient is, to first order, us/(1 + us). -/
theorem electron_path_relative_sensitivity_to_hall_coefficient (Fx Rx px us les : ℝ) (hFx : 0 < Fx) (hRx : 0 < Rx) (hpx : 0 < px) (hne : les ≠ 0)
    (hne1 : 1 + us ≠ 0) (eus : us = (-Rx) * (√Fx) ^ 3 / 20)
    (eles : les = (1 + us) / (Fx * px)) :
    Rx * deriv (fun Rx ↦ (1 + (-Rx) * (√Fx) ^ 3 / 20) / (Fx * px)) Rx / les = us / (1 + us) := by
  subst eles eus
  have hder : HasDerivAt (fun Rx ↦ (1 + (-Rx) * (√Fx) ^ 3 / 20) / (Fx * px)) _ Rx :=
    ((((hasDerivAt_id' _).fun_neg.mul_const ((√Fx) ^ 3)).div_const 20).const_add 1).div_const (Fx * px)
  rw [hder.deriv]
  field_simp

/-- At fixed oscillation frequency and Hall coefficient, the relative change of the hole mean free path per relative change of the resistivity is, to first order, −1. -/
theorem hole_path_relative_sensitivity_to_resistivity (Fx Rx px us lhs1 : ℝ) (hFx : 0 < Fx) (hRx : 0 < Rx) (hpx : 0 < px) (hne : lhs1 ≠ 0)
    (eus : us = (-Rx) * (√Fx) ^ 3 / 20) (elhs1 : lhs1 = (1 - us) / (Fx * px)) :
    px * deriv (fun px ↦ (1 - (-Rx) * (√Fx) ^ 3 / 20) / (Fx * px)) px / lhs1 = -1 := by
  subst elhs1 eus
  have hder : HasDerivAt (fun px ↦ (1 - (-Rx) * (√Fx) ^ 3 / 20) / (Fx * px)) _ px :=
    (hasDerivAt_const _ (1 - (-Rx) * (√Fx) ^ 3 / 20)).fun_div ((hasDerivAt_id' _).const_mul Fx) (by positivity)
  rw [hder.deriv]
  grind

/-- At fixed oscillation frequency and resistivity, the relative change of the hole mean free path per relative change of the Hall coefficient is, to first order, −us/(1 − us). -/
theorem hole_path_relative_sensitivity_to_hall_coefficient (Fx Rx px us lhs1 : ℝ) (hFx : 0 < Fx) (hRx : 0 < Rx) (hpx : 0 < px) (hne : lhs1 ≠ 0)
    (hne1 : 1 - us ≠ 0) (eus : us = (-Rx) * (√Fx) ^ 3 / 20)
    (elhs1 : lhs1 = (1 - us) / (Fx * px)) :
    Rx * deriv (fun Rx ↦ (1 - (-Rx) * (√Fx) ^ 3 / 20) / (Fx * px)) Rx / lhs1 = (-us) / (1 - us) := by
  subst elhs1 eus
  have hder : HasDerivAt (fun Rx ↦ (1 - (-Rx) * (√Fx) ^ 3 / 20) / (Fx * px)) _ Rx :=
    ((((hasDerivAt_id' _).fun_neg.mul_const ((√Fx) ^ 3)).div_const 20).const_sub 1).div_const (Fx * px)
  rw [hder.deriv]
  field_simp

end SensitivityOfMeanFreePathsTo
